import Mathlib

/-!
# Displacement current and stochastic heating in a capacitive discharge

A plasma lies between two parallel electrodes. The ions have the uniform, constant density n; the electrons form a sharp-edged, field-free column of the same density, which oscillates at angular frequency w and leaves an electron-free sheath at each electrode. Each sheath has mean thickness s0 and shrinks to zero once per cycle. The ion current is neglected. At time t, the sheath at the first electrode has thickness s0 (1 − sin(w t)), and x is the distance from that electrode. q is the elementary charge and e0 the vacuum permittivity. Js is the amplitude of the rf current density, and Vs that of the voltage across both sheaths in series. For the heating, the column edges act as moving walls that reflect electrons from a nondrifting Maxwellian, with edge speeds far below the thermal speed; g is the electron mass and c1 the mean electron speed.
-/

open Real

namespace DisplacementCurrentAndStochasticHeatingIn

/-- In the sheath at the first electrode, where the field is q n (x − s0 (1 − sin(w t))) / e0, the displacement current density is q n w s0 cos(w t). -/
theorem sheath_displacement_current_density (n q e0 s0 w x t : ℝ) (hn : 0 < n) (hq : 0 < q) (he0 : 0 < e0) (hs0 : 0 < s0)
    (hw : 0 < w) (hx : 0 < x) :
    e0 * deriv (fun t ↦ q * n * (x - s0 * (1 - sin (w * t))) / e0) t = q * n * w * s0 * cos (w * t) := by
  have hder : HasDerivAt (fun t ↦ q * n * (x - s0 * (1 - sin (w * t))) / e0) _ t :=
    ((((((hasDerivAt_id' _).const_mul w).sin.const_sub 1).const_mul s0).const_sub x).const_mul (q * n)).div_const e0
  rw [hder.deriv]
  field_simp

/-- The cycle-averaged electron heating power of both sheaths per unit electrode area, g c1 Js² / (q² n), equals g c1 e0 w² Vs / (2 q). Expressed through the voltage amplitude Vs, it no longer contains the density n explicitly. -/
theorem two_sheath_heating_in_terms_of_voltage (n q e0 s0 w g c1 Js Vs : ℝ) (hn : 0 < n) (hq : 0 < q) (he0 : 0 < e0) (hs0 : 0 < s0)
    (hw : 0 < w) (hg : 0 < g) (hc1 : 0 < c1) (eJs : Js = q * n * w * s0)
    (eVs : Vs = 2 * q * n * s0 ^ 2 / e0) :
    g * c1 * Js ^ 2 / (q ^ 2 * n) = g * c1 * e0 * w ^ 2 * Vs / (2 * q) := by
  subst eVs eJs
  field_simp

end DisplacementCurrentAndStochasticHeatingIn
